import Mathlib

/-!
# Dipole–dipole–quadrupole dispersion energy of three atoms: energy denominators, angular factor and collinear cancellation

Three neutral S-state atoms with fixed nuclei and non-overlapping charge clouds interact through Coulomb multipoles. With atoms 1 and 2 fluctuating as dipoles and atom 3 as a quadrupole, the third-order dispersion energy is ZW. Z sums products of transition strengths times Dsum, the summed reciprocal energy denominators, over the atoms' excitation energies ea, eb, ec. The geometric factor is W = (3/2)·Fang/(R₁₂³R₂₃⁴R₃₁⁴), with interatomic distances Rᵢⱼ and Fang = Tr M − 3 n·M·n. The matrix M contracts the angular tensors of the two dipole–quadrupole couplings; n is the unit vector from atom 1 to 2. The triangle's interior angles at atoms 1, 2, 3 are g1, g2, g3, and cc = cos g3. For collinear atoms, xs and ys are the neighbour spacings. The denominators, Tr M, n·M·n and the collinear values of W are taken as given.
-/

open Real

namespace DipoleDipoleQuadrupoleDispersionEnergyOf

/-- For positive excitation energies, the reciprocal energy denominators of the six orderings of the three pair interactions, which are equal in pairs, add to Dsum = 4(ea + eb + ec)/[(ea + eb)(eb + ec)(ec + ea)]. -/
theorem reciprocal_denominators_of_six_orderings_sum (ea eb ec Dsum : ℝ) (hea : 0 < ea) (heb : 0 < eb) (hec : 0 < ec)
    (eDsum : Dsum = 4 * (ea + eb + ec) / ((ea + eb) * (eb + ec) * (ec + ea))) :
    2 / ((ea + eb) * (ea + ec)) + 2 / ((ea + eb) * (eb + ec)) + 2 / ((ea + ec) * (eb + ec)) = Dsum := by
  subst eDsum
  field_simp
  ring

/-- Inserting Tr M = 25cc³ − 15cc and n·M·n = −(25cc² − 1) cos g1 cos g2 − 10cc(cos² g1 + cos² g2) + 2cc into Tr M − 3 n·M·n gives the angular factor Fang = 25cc³ − 21cc + 3(25cc² − 1) cos g1 cos g2 + 30cc(cos² g1 + cos² g2). -/
theorem angular_factor_from_trace_and_projection (g1 g2 g3 cc Fang : ℝ) (eg3 : g3 = π - g1 - g2) (ecc : cc = cos g3)
    (eFang : Fang = 25 * cc ^ 3 - 21 * cc + 3 * (25 * cc ^ 2 - 1) * cos g1 * cos g2 + 30 * cc * ((cos g1) ^ 2 + (cos g2) ^ 2)) :
    25 * cc ^ 3 - 15 * cc - 3 * ((-(25 * cc ^ 2 - 1)) * cos g1 * cos g2 - 10 * cc * ((cos g1) ^ 2 + (cos g2) ^ 2) + 2 * cc) = Fang := by
  subst eFang ecc eg3
  ring

/-- For three atoms on a line with any positive spacings xs and ys, the geometric factor 12/[(xs + ys)³ xs⁴ ys⁴] for the quadrupole in the middle equals the sum of the magnitudes of the two negative geometric factors for the quadrupole at either end. -/
theorem collinear_geometric_factors_cancel (xs ys : ℝ) (hxs : 0 < xs) (hys : 0 < ys) :
    12 / ((xs + ys) ^ 3 * xs ^ 4 * ys ^ 4) = 12 / (xs ^ 3 * ys ^ 4 * (xs + ys) ^ 4) + 12 / (ys ^ 3 * xs ^ 4 * (xs + ys) ^ 4) := by
  field_simp

end DipoleDipoleQuadrupoleDispersionEnergyOf
